import Mathlib

/-!
# Feed gas diffusion with wall loss in a carbon nanotube forest

Feed gas diffuses from the top of a carbon nanotube forest, x = L, to the catalyst at its root, x = 0. The concentration profile is steady, uptake at the root is first order, and some wall collisions turn feed molecules into an inert gas. c0 is the feed carbon concentration in the open pores at the top, D the effective diffusivity and k the uptake velocity, both referred to the full forest cross-section. q is the square root of the first-order loss coefficient per forest volume divided by D.

The pores are modelled as long, straight, parallel cylinders of diameter dd with diffusely reflecting walls, in the Knudsen regime. ep is the open area fraction, vel the mean molecular speed and st the loss probability per wall collision.
-/

open Real

namespace FeedGasDiffusionWithWallLoss

/-- For the concentration profile with wall loss, the diffusive flux reaching the root equals the first-order uptake by the catalyst there. -/
theorem root_diffusive_flux_eq_catalyst_uptake (L D k c0 q : ℝ) (hL : 0 < L) (hD : 0 < D) (hk : 0 < k) (hc0 : 0 < c0) (hq : 0 < q) :
    D * deriv (fun x ↦ c0 * (cosh (q * x) + k / (D * q) * sinh (q * x)) / (cosh (q * L) + k / (D * q) * sinh (q * L))) 0 = k * (c0 * (cosh (q * 0) + k / (D * q) * sinh (q * 0)) / (cosh (q * L) + k / (D * q) * sinh (q * L))) := by
  have hder : HasDerivAt (fun x ↦ c0 * (cosh (q * x) + k / (D * q) * sinh (q * x)) / (cosh (q * L) + k / (D * q) * sinh (q * L))) _ 0 :=
    ((((hasDerivAt_id' _).const_mul q).cosh.fun_add (((hasDerivAt_id' _).const_mul q).sinh.const_mul (k / (D * q)))).const_mul c0).div_const (cosh (q * L) + k / (D * q) * sinh (q * L))
  rw [hder.deriv]
  simp only [Real.sinh_eq, Real.cosh_eq, Real.tanh_eq_sinh_div_cosh]
  field_simp
  ring

/-- At the top of the forest, the concentration profile with wall loss takes the value c0. -/
theorem profile_at_top_eq_feed_concentration (L D k c0 q : ℝ) (hL : 0 < L) (hD : 0 < D) (hk : 0 < k) (hc0 : 0 < c0) (hq : 0 < q) :
    c0 * (cosh (q * L) + k / (D * q) * sinh (q * L)) / (cosh (q * L) + k / (D * q) * sinh (q * L)) = c0 := by
  field_simp

/-- The wall-loss coefficient per forest volume, divided by the Knudsen diffusivity of the forest, equals three times the loss probability per collision over the square of the pore diameter. -/
theorem wall_loss_coefficient_div_knudsen_diffusivity (vel st dd ep : ℝ) (hvel : 0 < vel) (hst : 0 < st) (hdd : 0 < dd) (hep : 0 < ep) :
    ep * (st * vel / 4) * (π * dd) / (π * dd ^ 2 / 4) / (ep * vel * dd / 3) = 3 * st / dd ^ 2 := by
  field_simp

/-- The wall collision rate vel/dd of a molecule, multiplied by its mean escape time from the root without loss or uptake, L²/(2·vel·dd/3), equals 3L²/(2dd²). -/
theorem collision_rate_mul_mean_escape_time (L vel dd : ℝ) (hL : 0 < L) (hvel : 0 < vel) (hdd : 0 < dd) :
    vel / dd * L ^ 2 / (2 * vel * dd / 3) = 3 * L ^ 2 / (2 * dd ^ 2) := by
  field_simp

end FeedGasDiffusionWithWallLoss
